import Mathlib

/-!
# Hottest plane of a heat-generating stack cooled through both ends

A stack of height L generates heat uniformly and is cooled through its bottom and top faces to the same ambient. Heat flows vertically and the state is steady. g is the heat generation per volume and k the vertical thermal conductivity, both uniform and independent of temperature. u and v are the area resistances (temperature difference divided by heat flux) from the bottom face and from the top face to ambient. zp is the height of the hottest plane above the bottom face, given by the premise ezp. The heat flux leaving through the bottom face is g·L·(v + L/(2k))/(u + v + L/k). Temperature rises are counted from ambient. The single-site model puts all the generated heat into one site at mid-height, joined to ambient through the resistances u + L/(2k) and v + L/(2k).
-/

open Real

namespace HottestPlaneOfAHeatGenerating

/-- The temperature rise at the hottest plane, written as the bottom heat flux times (u + zp/k) minus g·zp²/(2k), equals g·zp·u + g·zp²/(2k). -/
theorem peak_temperature_rise_from_bottom_flux (k g u v L zp : ℝ) (hk : 0 < k) (hg : 0 < g) (hu : 0 < u) (hv : 0 < v) (hL : 0 < L)
    (ezp : zp = L * (v + L / (2 * k)) / (u + v + L / k)) :
    g * (L * (v + L / (2 * k)) / (u + v + L / k)) * (u + zp / k) - g * zp ^ 2 / (2 * k) = g * zp * u + g * zp ^ 2 / (2 * k) := by
  subst ezp
  ring

/-- The height of the hottest plane minus half the stack height equals L·(v − u)/(2·(u + v + L/k)). -/
theorem hottest_plane_offset_from_mid_height (k u v L zp : ℝ) (hk : 0 < k) (hu : 0 < u) (hv : 0 < v) (hL : 0 < L)
    (ezp : zp = L * (v + L / (2 * k)) / (u + v + L / k)) :
    zp - L / 2 = L * (v - u) / (2 * (u + v + L / k)) := by
  subst ezp
  field_simp
  ring

/-- The temperature rise of the site in the single-site model, g·zp·(u + L/(2k)), minus the rise at the hottest plane of the stack equals g·zp·(L − zp)/(2k). -/
theorem single_site_rise_minus_peak_rise (k g u v L zp : ℝ) (hk : 0 < k) (hg : 0 < g) (hu : 0 < u) (hv : 0 < v) (hL : 0 < L)
    (ezp : zp = L * (v + L / (2 * k)) / (u + v + L / k)) :
    g * zp * (u + L / (2 * k)) - (g * (L * (v + L / (2 * k)) / (u + v + L / k)) * (u + zp / k) - g * zp ^ 2 / (2 * k)) = g * zp * (L - zp) / (2 * k) := by
  subst ezp
  ring

end HottestPlaneOfAHeatGenerating
